import Mathlib

/-!
# Thermoelastic grating on a half-space: coupling constant and the correcting displacement field

A uniform, isotropic elastic half-space has a striped temperature rise θ(z,t) cos qx. Here z is depth, x runs along the surface and q is the grating wavenumber. The deformation is quasistatic plane strain, and the surface z = 0 is traction-free. al is the linear expansion coefficient α, nu is Poisson's ratio ν, lam = 2ν/(1−2ν) is the first Lamé constant divided by the shear modulus, and m = α(1+ν)/(1−ν).

The displacement is a gradient field carrying the thermal expansion plus a correcting field that removes the remaining surface shear traction. Divided by S = ∫₀^∞ θ exp(−qz) dz, the correcting field is

u_x = m[2(1−ν) − qz] exp(−qz) sin qx,
u_z = −m[(1−2ν) + qz] exp(−qz) cos qx,

and dv is its divergence. The theorems take α, ν, q and x positive and ν ≠ 1.
-/

open Real

namespace ThermoelasticGratingOnAHalfSpace

/-- For ν ≠ 1/2, the thermal stress coefficient (3·lam + 2)α equals the longitudinal modulus lam + 2 times m, with the moduli in units of the shear modulus. -/
theorem thermal_stress_coefficient_eq_longitudinal_modulus_mul_m (al nu lam m : ℝ) (hal : 0 < al) (hnu : 0 < nu) (hne : 1 - 2 * nu ≠ 0)
    (hne1 : 1 - nu ≠ 0) (elam : lam = 2 * nu / (1 - 2 * nu))
    (em : m = al * (1 + nu) / (1 - nu)) :
    (3 * lam + 2) * al = (lam + 2) * m := by
  subst em elam
  field_simp
  ring

/-- At depth z > 0, the divergence ∂u_x/∂x + ∂u_z/∂z of the correcting field, per unit S, is 2(1−2ν) q m exp(−qz) cos qx. -/
theorem divergence_of_correcting_field (x z q al nu dv m : ℝ) (hx : 0 < x) (hz : 0 < z) (hq : 0 < q) (hal : 0 < al)
    (hnu : 0 < nu) (hne : 1 - nu ≠ 0)
    (edv : dv = deriv (fun x ↦ al * (1 + nu) / (1 - nu) * (2 * (1 - nu) - q * z) * exp ((-q) * z) * sin (q * x)) x + deriv (fun z ↦ (-(al * (1 + nu) / (1 - nu))) * (1 - 2 * nu + q * z) * exp ((-q) * z) * cos (q * x)) z)
    (em : m = al * (1 + nu) / (1 - nu)) :
    dv = 2 * (1 - 2 * nu) * q * m * exp ((-q) * z) * cos (q * x) := by
  subst em edv
  have hder1 : HasDerivAt (fun x ↦ al * (1 + nu) / (1 - nu) * (2 * (1 - nu) - q * z) * exp ((-q) * z) * sin (q * x)) _ x :=
    ((hasDerivAt_id' _).const_mul q).sin.const_mul (al * (1 + nu) / (1 - nu) * (2 * (1 - nu) - q * z) * exp ((-q) * z))
  have hder2 : HasDerivAt (fun z ↦ (-(al * (1 + nu) / (1 - nu))) * (1 - 2 * nu + q * z) * exp ((-q) * z) * cos (q * x)) _ z :=
    (((((hasDerivAt_id' _).const_mul q).const_add (1 - 2 * nu)).const_mul (-(al * (1 + nu) / (1 - nu)))).fun_mul ((hasDerivAt_id' _).const_mul (-q)).exp).mul_const (cos (q * x))
  rw [hder1.deriv, hder2.deriv]
  ring

/-- At the surface z = 0, the engineering shear strain ∂u_x/∂z + ∂u_z/∂x of the correcting field, per unit S, is −2qm sin qx. -/
theorem surface_shear_strain_of_correcting_field (x q al nu m : ℝ) (hx : 0 < x) (hq : 0 < q) (hal : 0 < al) (hnu : 0 < nu)
    (hne : 1 - nu ≠ 0) (em : m = al * (1 + nu) / (1 - nu)) :
    deriv (fun z ↦ al * (1 + nu) / (1 - nu) * (2 * (1 - nu) - q * z) * exp ((-q) * z) * sin (q * x)) 0 + deriv (fun x ↦ (-(al * (1 + nu) / (1 - nu))) * (1 - 2 * nu + q * 0) * exp ((-q) * 0) * cos (q * x)) x = (-2) * q * m * sin (q * x) := by
  subst em
  have hder1 : HasDerivAt (fun z ↦ al * (1 + nu) / (1 - nu) * (2 * (1 - nu) - q * z) * exp ((-q) * z) * sin (q * x)) _ 0 :=
    (((((hasDerivAt_id' _).const_mul q).const_sub (2 * (1 - nu))).const_mul (al * (1 + nu) / (1 - nu))).fun_mul ((hasDerivAt_id' _).const_mul (-q)).exp).mul_const (sin (q * x))
  have hder2 : HasDerivAt (fun x ↦ (-(al * (1 + nu) / (1 - nu))) * (1 - 2 * nu + q * 0) * exp ((-q) * 0) * cos (q * x)) _ x :=
    ((hasDerivAt_id' _).const_mul q).cos.const_mul ((-(al * (1 + nu) / (1 - nu))) * (1 - 2 * nu + q * 0) * exp ((-q) * 0))
  rw [hder1.deriv, hder2.deriv]
  simp
  ring

end ThermoelasticGratingOnAHalfSpace
